import Mathlib

/-!
# Strain energy and stress of a coherent cubic layer

A coherent, linearly elastic cubic layer with an unloaded top surface lies on a rigid cubic substrate with parallel cube axes and unit interface normal n. Components refer to the cube axes. The layer's stiffness constants C₁₁, C₁₂, C₄₄ are s11, s12, s44, taken positive. Their combinations are Ks = s11+2·s12, Cps = (s11−s12)/2, bs = s12+s44 and the anisotropy Hs = s11−s12−2·s44.

The misfit strain is es = (a_substrate−a_layer)/a_layer, with a the unstrained lattice parameters. The strain is εᵢⱼ = es·δᵢⱼ+(vᵢnⱼ+nᵢvⱼ)/2. On (111), every nᵢ is 1/√3 and every equilibrium component vᵢ is va.

The equilibrium energy density is M·es², with modulus M = (3·Ks−Ks²·lam/(1+bs·lam))/2, where lam = Σᵢnᵢ²/(s44+Hs·nᵢ²) carries the orientation dependence. M001s and M111s are M on (001) and (111). The expressions for the moduli and va are taken as given.
-/

open Real

namespace StrainEnergyAndStressOfA

/-- The (001) modulus Ks·(s11 − s12)/s11 equals 6·Ks·Cps/(Ks + 4·Cps). -/
theorem modulus_001_in_terms_of_shear_constant (s11 s12 Cps Ks M001s : ℝ) (hs11 : 0 < s11) (hs12 : 0 < s12) (hne : Ks + 4 * Cps ≠ 0)
    (eCps : Cps = (s11 - s12) / 2) (eKs : Ks = s11 + 2 * s12)
    (eM001s : M001s = Ks * (s11 - s12) / s11) :
    M001s = 6 * Ks * Cps / (Ks + 4 * Cps) := by
  subst eM001s eKs eCps
  ring

/-- The (111) modulus minus the (001) modulus equals −Ks²·Hs/(s11·(Ks + 4·s44)). -/
theorem modulus_111_minus_modulus_001 (s11 s12 s44 Hs Ks M001s M111s : ℝ) (hs11 : 0 < s11) (hs12 : 0 < s12) (hs44 : 0 < s44)
    (eHs : Hs = s11 - s12 - 2 * s44) (eKs : Ks = s11 + 2 * s12)
    (eM001s : M001s = Ks * (s11 - s12) / s11)
    (eM111s : M111s = 6 * Ks * s44 / (Ks + 4 * s44)) :
    M111s - M001s = (-Ks ^ 2) * Hs / (s11 * (Ks + 4 * s44)) := by
  subst eM111s eM001s eKs eHs
  field_simp
  ring

/-- For the equilibrium strain of a (111) layer, Hooke's law gives each diagonal stress component in the cube axes as 2·M111s·es/3. -/
theorem diagonal_stress_on_111 (s11 s12 s44 es Ks M111s va : ℝ) (hs11 : 0 < s11) (hs12 : 0 < s12) (hs44 : 0 < s44)
    (eKs : Ks = s11 + 2 * s12) (eM111s : M111s = 6 * Ks * s44 / (Ks + 4 * s44))
    (eva : va = (-3) * Ks * es / ((Ks + 4 * s44) * √3)) :
    s12 * (es + va * (1 / √(1 ^ 2 + 1 ^ 2 + 1 ^ 2)) + (es + va * (1 / √(1 ^ 2 + 1 ^ 2 + 1 ^ 2))) + (es + va * (1 / √(1 ^ 2 + 1 ^ 2 + 1 ^ 2)))) + 2 * s44 * (es + va * (1 / √(1 ^ 2 + 1 ^ 2 + 1 ^ 2))) + (s11 - s12 - 2 * s44) * (es + va * (1 / √(1 ^ 2 + 1 ^ 2 + 1 ^ 2))) = 2 * M111s * es / 3 := by
  subst eva eM111s eKs
  grind

/-- For the equilibrium strain of a (111) layer, each off-diagonal stress component 2·s44·εᵢⱼ in the cube axes equals −M111s·es/3. -/
theorem off_diagonal_stress_on_111 (s11 s12 s44 es Ks M111s va : ℝ) (hs11 : 0 < s11) (hs12 : 0 < s12) (hs44 : 0 < s44)
    (eKs : Ks = s11 + 2 * s12) (eM111s : M111s = 6 * Ks * s44 / (Ks + 4 * s44))
    (eva : va = (-3) * Ks * es / ((Ks + 4 * s44) * √3)) :
    2 * s44 * ((va * (1 / √(1 ^ 2 + 1 ^ 2 + 1 ^ 2)) + va * (1 / √(1 ^ 2 + 1 ^ 2 + 1 ^ 2))) / 2) = (-M111s) * es / 3 := by
  subst eva eM111s eKs
  grind

/-- For lam > 0, the derivative of the modulus M with respect to the orientation sum lam is −Ks²/(2·(1 + bs·lam)²). -/
theorem derivative_of_modulus_in_orientation_sum (s11 s12 s44 lam Ks bs : ℝ) (hs11 : 0 < s11) (hs12 : 0 < s12) (hs44 : 0 < s44)
    (hlam : 0 < lam) (eKs : Ks = s11 + 2 * s12) (ebs : bs = s12 + s44) :
    deriv (fun lam ↦ (3 * (s11 + 2 * s12) - (s11 + 2 * s12) ^ 2 * lam / (1 + (s12 + s44) * lam)) / 2) lam = (-Ks ^ 2) / (2 * (1 + bs * lam) ^ 2) := by
  subst ebs eKs
  have hder : HasDerivAt (fun lam ↦ (3 * (s11 + 2 * s12) - (s11 + 2 * s12) ^ 2 * lam / (1 + (s12 + s44) * lam)) / 2) _ lam :=
    ((((hasDerivAt_id' _).const_mul ((s11 + 2 * s12) ^ 2)).fun_div (((hasDerivAt_id' _).const_mul (s12 + s44)).const_add 1) (by positivity)).const_sub (3 * (s11 + 2 * s12))).div_const 2
  rw [hder.deriv]
  field_simp
  ring

/-- Take the expression for dM/dlam at the (111) value lam = 1/(s44 + Hs/3), and the given coefficient −4·Hs·s44/(3·(s44 + Hs/3)³) of θ² in lam for a tilt of θ radians from (111). Their product equals 18·Ks²·Hs·s44/((3·s44 + Hs)·(Ks + 4·s44)²). -/
theorem tilt_coefficient_at_111_closed_form (s11 s12 s44 Hs Ks bs : ℝ) (hs11 : 0 < s11) (hs12 : 0 < s12) (hs44 : 0 < s44)
    (hne : 2 * (1 + bs / (s44 + Hs / 3)) ^ 2 ≠ 0) (hne1 : s44 + Hs / 3 ≠ 0)
    (hne2 : 3 * (s44 + Hs / 3) ^ 3 ≠ 0) (hne3 : (3 * s44 + Hs) * (Ks + 4 * s44) ^ 2 ≠ 0)
    (eHs : Hs = s11 - s12 - 2 * s44) (eKs : Ks = s11 + 2 * s12) (ebs : bs = s12 + s44) :
    (-Ks ^ 2) / (2 * (1 + bs / (s44 + Hs / 3)) ^ 2) * ((-4) * Hs * s44 / (3 * (s44 + Hs / 3) ^ 3)) = 18 * Ks ^ 2 * Hs * s44 / ((3 * s44 + Hs) * (Ks + 4 * s44) ^ 2) := by
  subst ebs eKs eHs
  grind

end StrainEnergyAndStressOfA
